import Mathlib

/-!
# Cavity field, reaction field and permittivity in Onsager's model of a polar fluid

A molecule with permanent dipole moment μ and polarisability α sits at the centre of an empty sphere of radius a. Around it the fluid is a continuum of relative permittivity ep. The sphere has the volume per molecule, 1/N.

Ef is the uniform field far away, Gc the field in the cavity without the molecule. For a point dipole at the centre and no applied field, md is its moment divided by 4πε₀, and Cd/r² is the potential outside. Potentials are written without their factor cos θ, and r is the distance from the centre.

ei is the relative permittivity of the fluid at the same density if μ were zero. xe is Nα/(3ε₀) and yO is Nμ²/(9ε₀kT). Kd is the factor by which the reaction field multiplies the molecule's moment, and Kinf is this factor for μ = 0.
-/

open Real

namespace CavityFieldReactionFieldAndPermittivity

/-- With the cavity field Gc = 3 ep Ef/(2 ep + 1), the potentials inside and outside the empty cavity agree at its surface. -/
theorem cavity_field_potential_continuous (a Ef ep Gc : ℝ) (ha : 0 < a) (hEf : 0 < Ef) (hep : 0 < ep)
    (eGc : Gc = 3 * ep * Ef / (2 * ep + 1)) :
    (-Ef) * a + (-(ep - 1)) * a ^ 3 * Ef / (2 * ep + 1) / a ^ 2 = (-Gc) * a := by
  subst eGc
  field_simp
  ring

/-- With the same cavity field, the normal component of the electric displacement is continuous at the surface of the empty cavity. -/
theorem cavity_field_normal_displacement_continuous (a Ef ep Gc : ℝ) (ha : 0 < a) (hEf : 0 < Ef) (hep : 0 < ep)
    (eGc : Gc = 3 * ep * Ef / (2 * ep + 1)) :
    ep * deriv (fun r ↦ (-Ef) * r + (-(ep - 1)) * a ^ 3 * Ef / (2 * ep + 1) / r ^ 2) a = -Gc := by
  subst eGc
  have hder : HasDerivAt (fun r ↦ (-Ef) * r + (-(ep - 1)) * a ^ 3 * Ef / (2 * ep + 1) / r ^ 2) _ a :=
    ((hasDerivAt_id' _).const_mul (-Ef)).fun_add ((hasDerivAt_const _ ((-(ep - 1)) * a ^ 3 * Ef / (2 * ep + 1))).fun_div ((hasDerivAt_id' _).fun_pow 2) (by positivity))
  rw [hder.deriv]
  field_simp
  ring

/-- For a point dipole in the cavity with the reaction field 2(ep − 1)md/[(2 ep + 1)a³], the potential inside agrees at the surface with the potential Cd/r² outside, where Cd = 3 md/(2 ep + 1). -/
theorem reaction_field_potential_continuous (a ep md Cd : ℝ) (ha : 0 < a) (hep : 0 < ep) (hmd : 0 < md)
    (eCd : Cd = 3 * md / (2 * ep + 1)) :
    md / a ^ 2 - 2 * (ep - 1) / (2 * ep + 1) * md / a ^ 3 * a = Cd / a ^ 2 := by
  subst eCd
  field_simp
  ring

/-- With the same reaction field and outside potential, the normal component of the electric displacement is continuous at the surface of the cavity that holds the dipole. -/
theorem reaction_field_normal_displacement_continuous (a ep md : ℝ) (ha : 0 < a) (hep : 0 < ep) (hmd : 0 < md) :
    deriv (fun r ↦ md / r ^ 2 - 2 * (ep - 1) / (2 * ep + 1) * md / a ^ 3 * r) a = ep * deriv (fun r ↦ 3 * md / (2 * ep + 1) / r ^ 2) a := by
  have hder1 : HasDerivAt (fun r ↦ md / r ^ 2 - 2 * (ep - 1) / (2 * ep + 1) * md / a ^ 3 * r) _ a :=
    ((hasDerivAt_const _ md).fun_div ((hasDerivAt_id' _).fun_pow 2) (by positivity)).fun_sub ((hasDerivAt_id' _).const_mul (2 * (ep - 1) / (2 * ep + 1) * md / a ^ 3))
  have hder2 : HasDerivAt (fun r ↦ 3 * md / (2 * ep + 1) / r ^ 2) _ a :=
    (hasDerivAt_const _ (3 * md / (2 * ep + 1))).fun_div ((hasDerivAt_id' _).fun_pow 2) (by positivity)
  rw [hder1.deriv, hder2.deriv]
  field_simp
  ring

/-- If xe has the Clausius–Mossotti value (ei − 1)/(ei + 2), the polarisation equation of the fluid without permanent dipoles is satisfied: the induced moments give exactly ei − 1. -/
theorem clausius_mossotti_satisfies_nonpolar_polarisation_equation (ei xe Kinf : ℝ) (hei : 0 < ei) (hne : 1 - 2 * (ei - 1) * xe / (2 * ei + 1) ≠ 0)
    (exe : xe = (ei - 1) / (ei + 2))
    (eKinf : Kinf = 1 / (1 - 2 * (ei - 1) * xe / (2 * ei + 1))) :
    3 * ei / (2 * ei + 1) * 3 * xe * Kinf = ei - 1 := by
  subst eKinf exe
  grind

/-- With the Clausius–Mossotti value of xe, the enhancement factor Kd of the molecular moment equals (2 ep + 1)(ei + 2)/[3(2 ep + ei)]. -/
theorem reaction_field_enhancement_from_permittivities (ep ei xe Kd : ℝ) (hep : 0 < ep) (hei : 0 < ei)
    (hne : 1 - 2 * (ep - 1) * xe / (2 * ep + 1) ≠ 0) (exe : xe = (ei - 1) / (ei + 2))
    (eKd : Kd = 1 / (1 - 2 * (ep - 1) * xe / (2 * ep + 1))) :
    Kd = (2 * ep + 1) * (ei + 2) / (3 * (2 * ep + ei)) := by
  subst eKd exe
  grind

/-- If yO is given by the Onsager equation and xe by the Clausius–Mossotti relation, then (ep − 1)/(ep + 2) equals the Debye expression xe + yO minus the term 2 yO (ep − 1)(ep − ei)/[(ep + 2)(2 ep + ei)]. -/
theorem onsager_equation_as_debye_equation_with_correction (ep ei xe yO : ℝ) (hep : 0 < ep) (hei : 0 < ei) (exe : xe = (ei - 1) / (ei + 2))
    (eyO : yO = (ep - ei) * (2 * ep + ei) / (ep * (ei + 2) ^ 2)) :
    (ep - 1) / (ep + 2) = xe + yO - 2 * yO * (ep - 1) * (ep - ei) / ((ep + 2) * (2 * ep + ei)) := by
  subst eyO exe
  field_simp
  ring

end CavityFieldReactionFieldAndPermittivity
